import Mathlib

/-!
# Growth of GaN particles from a finite supply of gallium amide

Equal GaN spheres, NN per volume, grow by free-molecular uptake of Ga(NH₂)₃ from a well-mixed gas at constant volume and temperature, without fresh supply or evaporation. The amide molecules have mean speed cc. A fraction aa of their collisions with a particle leads to incorporation, each adding a volume vv. The particle radius is rr, and RR is the final radius at complete consumption.

The premises are the growth rate d(rr)/dt = aa·vv·cc·n/4, with t the time and n the amide concentration, and the amide balance n = (4π·NN/(3·vv))·(RR³ − rr³), which also holds for growth from seeds. The scaled radius x = rr/RR then grows at a rate proportional to 1 − x³, so the growth time follows from integrating 1/(1 − x³). The theorems are two algebraic steps of this calculation.
-/

open Real

namespace GrowthOfGanParticlesFromA

/-- For a scaled radius x > 0 with x ≠ 1, the integrand 1/(1 − x³) of the growth time equals the sum of the partial fractions 1/(3(1 − x)) and (x + 2)/(3(1 + x + x²)). -/
theorem growth_time_integrand_partial_fractions (x : ℝ) (hx : 0 < x) (hne : 3 * (1 - x) ≠ 0) (hne1 : 1 - x ^ 3 ≠ 0) :
    1 / (3 * (1 - x)) + (x + 2) / (3 * (1 + x + x ^ 2)) = 1 / (1 - x ^ 3) := by
  grind

/-- With all quantities positive, the radial growth rate aa·vv·cc·n/4 at the amide concentration n = (4π·NN/(3·vv))·(RR³ − rr³) equals π·aa·cc·NN·RR³/3 times the depletion factor 1 − (rr/RR)³. -/
theorem growth_rate_in_terms_of_scaled_radius (aa vv cc NN RR rr : ℝ) (haa : 0 < aa) (hvv : 0 < vv) (hcc : 0 < cc) (hNN : 0 < NN)
    (hRR : 0 < RR) (hrr : 0 < rr) :
    aa * vv * cc / 4 * (4 * π * NN / (3 * vv)) * (RR ^ 3 - rr ^ 3) = π * aa * cc * NN * RR ^ 3 / 3 * (1 - (rr / RR) ^ 3) := by
  field_simp

end GrowthOfGanParticlesFromA
